import Mathlib

/-!
# Hole masses of a herringbone molecular layer

A herringbone layer has a rectangular cell with sides A (along x) and B (along y). Molecules at corner and centre each contribute one orbital of on-site energy zero. The transfer integrals (Hamiltonian matrix elements, without minus sign) are Ta > 0 for straight bonds (±A, 0) and Tb > 0 for diagonal bonds (±A/2, ±B/2); all others vanish.

The following are taken as given. The upper filled band is E₊ = 2Ta·cos(k₁A) + 4Tb·u·v, with wave vector k = (k₁, k₂), u = cos(k₁A/2) and v = cos(k₂B/2). Its curvature at the top, k = 0, gives the hole masses Ma = hb²/(A²(2Ta+Tb)) along x and Mb = hb²/(B²Tb) along y, where hb is ħ. W = hb²(k₁²/Ma + k₂²/Mb)/2 is the parabolic hole energy. For a bond δ, the Cauchy–Schwarz bound on the squared phase (k·δ)² is 2W(Ma·δ₁² + Mb·δ₂²)/hb².
-/

open Real

namespace HoleMassesOfAHerringboneMolecular

/-- At k = 0 the upper band has the energy 2Ta + 4Tb. -/
theorem upper_band_energy_at_zone_centre (A B Ta Tb : ℝ) (hA : 0 < A) (hB : 0 < B) (hTa : 0 < Ta) (hTb : 0 < Tb) :
    2 * Ta * cos (0 * A) + 4 * Tb * cos (0 * A / 2) * cos (0 * B / 2) = 2 * Ta + 4 * Tb := by
  norm_num

/-- For a straight bond, the expression 2W·Ma·A²/hb² that bounds the squared phase equals 2W/(2Ta + Tb). -/
theorem straight_bond_squared_phase_bound_eq (A Ta Tb hb W Ma : ℝ) (hA : 0 < A) (hTa : 0 < Ta) (hTb : 0 < Tb) (hhb : 0 < hb)
    (hW : 0 < W) (eMa : Ma = hb ^ 2 / (A ^ 2 * (2 * Ta + Tb))) :
    2 * W * Ma * A ^ 2 / hb ^ 2 = 2 * W / (2 * Ta + Tb) := by
  subst eMa
  field_simp

/-- For a diagonal bond, the expression 2W(Ma·A²/4 + Mb·B²/4)/hb² that bounds the squared phase equals (1 + Ta/Tb)·W/(2Ta + Tb). -/
theorem diagonal_bond_squared_phase_bound_eq (A B Ta Tb hb W Ma Mb : ℝ) (hA : 0 < A) (hB : 0 < B) (hTa : 0 < Ta) (hTb : 0 < Tb)
    (hhb : 0 < hb) (hW : 0 < W) (eMa : Ma = hb ^ 2 / (A ^ 2 * (2 * Ta + Tb)))
    (eMb : Mb = hb ^ 2 / (B ^ 2 * Tb)) :
    2 * W * (Ma * A ^ 2 / 4 + Mb * B ^ 2 / 4) / hb ^ 2 = (1 + Ta / Tb) * W / (2 * Ta + Tb) := by
  subst eMb eMa
  field_simp
  ring

/-- The ratio of the hole masses is Mb/Ma = (A²/B²)(1 + 2Ta/Tb). -/
theorem hole_mass_ratio (A B Ta Tb hb Ma Mb : ℝ) (hA : 0 < A) (hB : 0 < B) (hTa : 0 < Ta) (hTb : 0 < Tb)
    (hhb : 0 < hb) (eMa : Ma = hb ^ 2 / (A ^ 2 * (2 * Ta + Tb)))
    (eMb : Mb = hb ^ 2 / (B ^ 2 * Tb)) :
    Mb / Ma = A ^ 2 / B ^ 2 * (1 + 2 * Ta / Tb) := by
  subst eMb eMa
  field_simp
  ring

/-- When the straight-bond integral Ta takes the value Tb(B²/A² − 1)/2, the ratio Mb/Ma of the hole masses is 1. -/
theorem hole_masses_equal_at_threshold_coupling (A B Tb hb : ℝ) (hA : 0 < A) (hB : 0 < B) (hTb : 0 < Tb) (hhb : 0 < hb)
    (hne : hb ^ 2 / (A ^ 2 * (2 * (Tb * (B ^ 2 / A ^ 2 - 1) / 2) + Tb)) ≠ 0)
    (hne1 : A ^ 2 * (2 * (Tb * (B ^ 2 / A ^ 2 - 1) / 2) + Tb) ≠ 0) :
    hb ^ 2 / (B ^ 2 * Tb) / (hb ^ 2 / (A ^ 2 * (2 * (Tb * (B ^ 2 / A ^ 2 - 1) / 2) + Tb))) = 1 := by
  field_simp
  ring

/-- For positive transfer integrals and positive half-angle cosines u and v, with cos(k₁A) written as 2u² − 1, the energy difference E₊(0) − E₊(k) equals 4(1 − u)(Ta(1 + u) + Tb) + 4Tb·u(1 − v). -/
theorem upper_band_drop_from_zone_centre_in_half_angle_cosines (Ta Tb u v : ℝ) (hTa : 0 < Ta) (hTb : 0 < Tb) (hu : 0 < u) (hv : 0 < v) :
    2 * Ta + 4 * Tb - (2 * Ta * (2 * u ^ 2 - 1) + 4 * Tb * u * v) = 4 * (1 - u) * (Ta * (1 + u) + Tb) + 4 * Tb * u * (1 - v) := by
  ring

end HoleMassesOfAHerringboneMolecular
